import Mathlib

/-!
# Sideways Coulomb displacement of an electron by one neighbour in a relativistic beam

Electrons, treated as classical point charges, drift along parallel straight lines at a common speed. The displacement is taken to first order: forces are evaluated on the unperturbed paths and stay constant during the drift. In the beam's rest frame the interaction is electrostatic, axial gaps are longer by the Lorentz factor γ, and the drift lasts for the proper time.

Symbols, all positive: mm is the electron mass m, ee the elementary charge e, Vv the accelerating voltage V, cc the speed of light c, vv the beam speed v, g the Lorentz factor γ, Ls the laboratory drift length L, and Cc the Coulomb coefficient C = e²/(4πε₀). The neighbour has transverse distance ss (written s) and laboratory axial distance z, so its rest-frame axial distance is γz. Both theorems are algebraic identities.
-/

open Real

namespace SidewaysCoulombDisplacementOfAnElectron

/-- With γ = 1 + eV/(mc²), the squared momentum per unit mass c²(γ² − 1) equals 2eV*/m, where V* = V(1 + eV/(2mc²)) is the relativistically corrected voltage. -/
theorem momentum_per_mass_squared_eq_corrected_voltage (mm ee Vv cc : ℝ) (hmm : 0 < mm) (hee : 0 < ee) (hVv : 0 < Vv) (hcc : 0 < cc) :
    cc ^ 2 * ((1 + ee * Vv / (mm * cc ^ 2)) ^ 2 - 1) = 2 * ee * Vv * (1 + ee * Vv / (2 * mm * cc ^ 2)) / mm := by
  field_simp
  ring

/-- The laboratory expression for the displacement by one neighbour, Cγs/(s² + γ²z²)^(3/2) multiplied by 1/γ², divided by γm and multiplied by (L/v)²/2, equals the rest-frame expression As/y³. Here A = Cτ²/(2m), τ = L/(γv) is the proper drift time, and y = √(s² + (γz)²) is the rest-frame distance. -/
theorem lab_frame_displacement_eq_rest_frame_displacement (z vv ss g Cc mm Ls : ℝ) (hz : 0 < z) (hvv : 0 < vv) (hss : 0 < ss) (hg : 0 < g)
    (hCc : 0 < Cc) (hmm : 0 < mm) (hLs : 0 < Ls) :
    Cc * g * ss / (√(ss ^ 2 + g ^ 2 * z ^ 2)) ^ 3 * (1 / g ^ 2) / (g * mm) * (Ls / vv) ^ 2 / 2 = Cc * (Ls / (g * vv)) ^ 2 / (2 * mm) * ss / (√(ss ^ 2 + (g * z) ^ 2)) ^ 3 := by
  field_simp

end SidewaysCoulombDisplacementOfAnElectron
